import Mathlib

/-!
# Joule friction of a biased tip above a conducting sample

A conducting tip oscillates above a conducting sample, in series with a resistance Rs. The gap has width z, capacitance Cz = c0 + s/z (c0 and s constant) and charge q; Fz is the force on the tip, positive away from the sample. The constant v is the source voltage minus the contact potential difference.

For small motion, the gap width deviates from its mean by a·cos(w·t), with amplitude a, angular frequency w and time t. Charge and force are linearised in this displacement. At the mean gap width, Cs is the capacitance, and D and D2 are its first and second derivatives with respect to gap width. The deviations of charge and force from their rest values are dq and dF, and xs = w·Rs·Cs. Gam is the friction coefficient, and Gs is the coefficient of displacement in dF.
-/

open Real

namespace JouleFrictionOfABiasedTip

/-- For a gap capacitance c0 + s/z, the negative derivative of the field energy q²/(2C) with respect to gap width at fixed charge is q²C′/(2C²). -/
theorem force_eq_neg_deriv_field_energy_at_fixed_charge (z s c0 q Cz Fz : ℝ) (hz : 0 < z) (hs : 0 < s) (hc0 : 0 < c0) (hq : 0 < q)
    (eCz : Cz = c0 + s / z) (eFz : Fz = q ^ 2 * deriv (fun z ↦ c0 + s / z) z / (2 * Cz ^ 2)) :
    -deriv (fun z ↦ q ^ 2 / (2 * (c0 + s / z))) z = Fz := by
  subst eFz eCz
  have hder1 : HasDerivAt (fun z ↦ q ^ 2 / (2 * (c0 + s / z))) _ z :=
    (hasDerivAt_const _ (q ^ 2)).fun_div ((((hasDerivAt_const _ s).fun_div (hasDerivAt_id' _) (by positivity)).const_add c0).const_mul 2) (by positivity)
  have hder2 : HasDerivAt (fun z ↦ c0 + s / z) _ z :=
    ((hasDerivAt_const _ s).fun_div (hasDerivAt_id' _) (by positivity)).const_add c0
  rw [hder1.deriv, hder2.deriv]
  field_simp
  ring

/-- The oscillating charge dq, with its cosine and sine parts, satisfies the linearised circuit equation for a tip in harmonic motion. -/
theorem charge_response_satisfies_linearised_circuit_equation (v Cs Rs w a t D xs dq : ℝ) (hv : 0 < v) (hCs : 0 < Cs) (hRs : 0 < Rs) (hw : 0 < w)
    (ha : 0 < a) (ht : 0 < t) (exs : xs = w * Rs * Cs)
    (edq : dq = v * D * a * (cos (w * t) + xs * sin (w * t)) / (1 + xs ^ 2)) :
    Rs * deriv (fun t ↦ v * D * a * (cos (w * t) + w * Rs * Cs * sin (w * t)) / (1 + (w * Rs * Cs) ^ 2)) t + dq / Cs = v * D * a * cos (w * t) / Cs := by
  subst edq exs
  have hder : HasDerivAt (fun t ↦ v * D * a * (cos (w * t) + w * Rs * Cs * sin (w * t)) / (1 + (w * Rs * Cs) ^ 2)) _ t :=
    ((((hasDerivAt_id' _).const_mul w).cos.fun_add (((hasDerivAt_id' _).const_mul w).sin.const_mul (w * Rs * Cs))).const_mul (v * D * a)).div_const (1 + (w * Rs * Cs) ^ 2)
  rw [hder.deriv]
  field_simp
  ring

/-- The linearised force deviation is Gs times the displacement minus Gam times the velocity, with Gam = Rs·v²·D²/(1 + xs²). -/
theorem force_deviation_eq_stiffness_term_sub_friction_term (v Cs Rs w a t D D2 xs Gam Gs dq dF : ℝ) (hv : 0 < v) (hCs : 0 < Cs) (hRs : 0 < Rs)
    (hw : 0 < w) (ha : 0 < a) (ht : 0 < t) (exs : xs = w * Rs * Cs)
    (eGam : Gam = Rs * v ^ 2 * D ^ 2 / (1 + xs ^ 2))
    (eGs : Gs = v ^ 2 * (D2 / 2 - D ^ 2 * xs ^ 2 / (Cs * (1 + xs ^ 2))))
    (edq : dq = v * D * a * (cos (w * t) + xs * sin (w * t)) / (1 + xs ^ 2))
    (edF : dF = v ^ 2 * (D2 / 2 - D ^ 2 / Cs) * a * cos (w * t) + v * D * dq / Cs) :
    dF = Gs * a * cos (w * t) - Gam * deriv (fun t ↦ a * cos (w * t)) t := by
  subst edF edq eGs eGam exs
  have hder : HasDerivAt (fun t ↦ a * cos (w * t)) _ t :=
    ((hasDerivAt_id' _).const_mul w).cos.const_mul a
  rw [hder.deriv]
  field_simp
  ring

/-- If the capacitance is s/z, its derivative with respect to gap width is minus the capacitance divided by the gap width. -/
theorem deriv_capacitance_inversely_proportional_to_gap (z s : ℝ) (hz : 0 < z) (hs : 0 < s) :
    deriv (fun z ↦ s / z) z = (-(s / z)) / z := by
  have hder : HasDerivAt (fun z ↦ s / z) _ z :=
    (hasDerivAt_const _ s).fun_div (hasDerivAt_id' _) (by positivity)
  rw [hder.deriv]
  ring

end JouleFrictionOfABiasedTip
